import Mathlib

/-!
# Node current and static limit of a half-selected SRAM cell

In a half-selected SRAM cell, the wordline is raised while both bitlines stay at the supply voltage P. The node storing the low level has voltage v. The latch feeds it the current −g·v·(1 − v/s)(1 − v/P), where g is a conductance and s the separatrix voltage of the hold state. The access transistor, with gain factor b and constant threshold voltage t, follows the square law in the triode region.

With η = bP/(2g), the static limit of the wordline voltage is t + P/2 + gs(1 + η)²/(4Pb), and the bottleneck voltage is s(1 + η)/2.

In the first theorem w is the wordline voltage. In the partial fractions, x is v minus the bottleneck voltage, d is P minus the bottleneck voltage, and w is the half-width of the bottleneck, √(Ps·b·ΔW/g), with ΔW the wordline voltage minus the static limit.
-/

open Real

namespace NodeCurrentAndStaticLimitOf

/-- The latch and access currents add up to P − v times a bracket. The bracket is b times the wordline voltage's excess over the static limit, plus g/(Ps) times the squared distance of v from the bottleneck voltage. -/
theorem node_current_eq_bottleneck_form (v P s g b w t : ℝ) (hv : 0 < v) (hP : 0 < P) (hs : 0 < s) (hg : 0 < g) (hb : 0 < b)
    (hw : 0 < w) (ht : 0 < t) :
    (-g) * v * (1 - v / s) * (1 - v / P) + b * ((w - t - v) * (P - v) - (P - v) ^ 2 / 2) = (P - v) * (b * (w - t - P / 2 - g * s * (1 + b * P / (2 * g)) ^ 2 / (4 * P * b)) + g / (P * s) * (v - s / 2 * (1 + b * P / (2 * g))) ^ 2) := by
  field_simp
  ring

/-- For a node voltage above the bottleneck voltage and different from the supply voltage, the voltage-dependent factor 1/((d − x)(x² + w²)) of the passage-time integrand splits into partial fractions. -/
theorem passage_time_integrand_partial_fractions (w x d : ℝ) (hw : 0 < w) (hx : 0 < x) (hd : 0 < d) (hne : (d - x) * (x ^ 2 + w ^ 2) ≠ 0)
    (hne1 : d - x ≠ 0) :
    1 / ((d - x) * (x ^ 2 + w ^ 2)) = (1 / (d - x) + (x + d) / (x ^ 2 + w ^ 2)) / (d ^ 2 + w ^ 2) := by
  field_simp
  ring

/-- The derivative of the static limit with respect to the gain factor b, multiplied by b, equals −gs/(4Pb) · (1 − η²). -/
theorem gain_mul_deriv_static_limit (P s g b t : ℝ) (hP : 0 < P) (hs : 0 < s) (hg : 0 < g) (hb : 0 < b) (ht : 0 < t) :
    b * deriv (fun b ↦ t + P / 2 + g * s * (1 + b * P / (2 * g)) ^ 2 / (4 * P * b)) b = (-g) * s / (4 * P * b) * (1 - (b * P / (2 * g)) ^ 2) := by
  have hder : HasDerivAt (fun b ↦ t + P / 2 + g * s * (1 + b * P / (2 * g)) ^ 2 / (4 * P * b)) _ b :=
    (((((((hasDerivAt_id' _).mul_const P).div_const (2 * g)).const_add 1).fun_pow 2).const_mul (g * s)).fun_div ((hasDerivAt_id' _).const_mul (4 * P)) (by positivity)).const_add (t + P / 2)
  rw [hder.deriv]
  grind

end NodeCurrentAndStaticLimitOf
